import Mathlib

/-!
# Saturation current and logical effort of a NAND gate with velocity saturation

In a NAND gate, n equal NMOS transistors in series pull the output down. They are treated as one channel of n gate lengths, without body effect. Carriers at field E move at 2·v_sat·E/(E + E_c) up to the critical field E_c, and at the saturation velocity v_sat above it. Saturation begins when the field at the drain end reaches E_c.

Here v is the gate overdrive (supply voltage minus threshold voltage), u is E_c times the gate length of one transistor, and r is the PMOS width divided by the NMOS width in the reference inverter. The scaled current J is the current divided by stack width, gate capacitance per area and v_sat. Logical effort is the input capacitance of one gate input divided by that of an inverter with the same drive; capacitance per gate width is the same for NMOS and PMOS.
-/

open Real

namespace SaturationCurrentAndLogicalEffortOf

/-- The scaled saturation current J = v²/(v + n·u) of the stack satisfies the integrated channel equation v²/J − v = n·u. -/
theorem scaled_saturation_current_solves_channel_equation (v u n : ℝ) (hv : 0 < v) (hu : 0 < u) (hn : 0 < n) :
    v ^ 2 / (v ^ 2 / (v + n * u)) - v = n * u := by
  field_simp
  ring

/-- If each series NMOS is wider than the inverter's NMOS by the factor (v + n·u)/(v + u) and each PMOS is as wide as the inverter's, the logical effort of one NAND input minus 1 equals (n − 1)·u/((1 + r)·(v + u)). -/
theorem nand_logical_effort_minus_one (v u n r : ℝ) (hv : 0 < v) (hu : 0 < u) (hn : 0 < n) (hr : 0 < r) :
    ((v + n * u) / (v + u) + r) / (1 + r) - 1 = (n - 1) * u / ((1 + r) * (v + u)) := by
  field_simp
  ring

end SaturationCurrentAndLogicalEffortOf
